import Mathlib

/-!
# Latch-up of a CMOS port by a charged cable: current plateaus and threshold

A lossless open-ended cable (wave impedance a, round-trip time T), charged to V₀, is plugged into a CMOS port acting as clamp voltage V_c in series with resistance b. With y = V₀ − V_c, the first current plateau is I₁ = y/(a + b); the returning wave lowers the driving voltage by 2aI₁. If the port stays linear, the current's Laplace transform, with variable s, is (I₁/s)(1 − q)/(1 − g·q), where q = exp(−sT) and g = (b − a)/(a + b) is the port's reflection coefficient.

For a rectangular pulse of width t, the latch-up threshold is I₀/(1 − exp(−t/k)), with k the port's time constant and I₀ the long-pulse threshold. Alternatively, the port is modelled as a leaky charge store: x, the stored charge divided by k, obeys k·dx/dt = i − x for port current i, t being time since contact.
-/

open Real

namespace LatchUpOfACmosPort

/-- The second-plateau current of a port that stays linear, (y − 2aI₁)/(a + b), equals the reflection coefficient (b − a)/(a + b) times the first-plateau current I₁ = y/(a + b). -/
theorem second_plateau_eq_reflection_coefficient_mul_first (y a b : ℝ) (hy : 0 < y) (ha : 0 < a) (hb : 0 < b) :
    (y - 2 * a * y / (a + b)) / (a + b) = (b - a) / (a + b) * y / (a + b) := by
  field_simp
  ring

/-- For positive k and t, the latch-up threshold in units of I₀, 1/(1 − exp(−t/k)), has the derivative −exp(−t/k)/(k(1 − exp(−t/k))²) with respect to the pulse width t. -/
theorem deriv_latchup_threshold_wrt_pulse_width (k t : ℝ) (hk : 0 < k) (ht : 0 < t) (hne : 1 - exp ((-t) / k) ≠ 0)
    (hne1 : k * (1 - exp ((-t) / k)) ^ 2 ≠ 0) :
    deriv (fun t ↦ 1 / (1 - exp ((-t) / k))) t = (-exp ((-t) / k)) / (k * (1 - exp ((-t) / k)) ^ 2) := by
  have hder : HasDerivAt (fun t ↦ 1 / (1 - exp ((-t) / k))) _ t :=
    (hasDerivAt_const _ 1).fun_div (((hasDerivAt_id' _).fun_neg.div_const k).exp.const_sub 1) hne
  rw [hder.deriv]
  field_simp
  ring

/-- For a positive reflection coefficient g, the factor (1 − q)/(1 − g·q) in the current's Laplace transform has the derivative −(1 − g) with respect to the round-trip delay factor q at q = 0. -/
theorem deriv_current_transform_factor_at_zero_delay_factor (g : ℝ) (hg : 0 < g) (hne : 1 - g * 0 ≠ 0) :
    deriv (fun q ↦ (1 - q) / (1 - g * q)) 0 = -(1 - g) := by
  have hder : HasDerivAt (fun q ↦ (1 - q) / (1 - g * q)) _ 0 :=
    ((hasDerivAt_id' _).const_sub 1).fun_div (((hasDerivAt_id' _).const_mul g).const_sub 1) (by positivity)
  rw [hder.deriv]
  ring

/-- For positive k and t, the filling curve x/I₁ = 1 − exp(−t/k) satisfies the store's rate equation for the constant current I₁, namely k·d(x/I₁)/dt = 1 − x/I₁. -/
theorem filling_curve_satisfies_leaky_store_equation (k t : ℝ) (hk : 0 < k) (ht : 0 < t) :
    k * deriv (fun t ↦ 1 - exp ((-t) / k)) t = 1 - (1 - exp ((-t) / k)) := by
  have hder : HasDerivAt (fun t ↦ 1 - exp ((-t) / k)) _ t :=
    ((hasDerivAt_id' _).fun_neg.div_const k).exp.const_sub 1
  rw [hder.deriv]
  field_simp
  ring

end LatchUpOfACmosPort
